import Mathlib

/-!
# Mixing of spin sectors and trial energies of a two-electron ion

Nonrelativistic electrons have a Hamiltonian conserving the spin component S_z; units are Hartree atomic units. In the mixing identity, cu is the ground-state energy, in sector S_z = M₀. The lowest energy in sector M₀ + s is cu + z·s, so z is the energy cost per unit spin. Admixing that sector with weight u/s raises the mean spin by u.

The other identities concern a two-electron ion such as Li⁺, with nuclear charge Zs, and hydrogenic 1s and 2s trial orbitals with common exponent ζ. In the repulsion identity, z is ζ. Taken as given are the 1s–2s Coulomb integral 17ζ/81, the exchange integral 16ζ/729, and the trial energies E_S(ζ) = ζ² − 2·Zs·ζ + 5ζ/8 for the 1s² singlet and E_T(ζ) = 5ζ²/8 − 5·Zs·ζ/4 + kap·ζ for the 1s↑2s↑ triplet, where kap = 137/729.
-/

open Real

namespace MixingOfSpinSectorsAndTrial

/-- The average of the sector energies cu and cu + z·s, with weights 1 − u/s and u/s, equals cu + z·u, which is linear in the increase u of the mean spin. -/
theorem sector_mixture_energy_linear_in_mean_spin (s z u cu : ℝ) (hs : 0 < s) (hz : 0 < z) (hu : 0 < u) :
    (1 - u / s) * cu + u / s * (cu + z * s) = cu + z * u := by
  field_simp
  ring

/-- For orbital exponent z, the Coulomb integral 17z/81 minus the exchange integral 16z/729, which is the repulsion in the 1s↑2s↑ determinant, equals kap·z with kap = 137/729. -/
theorem triplet_repulsion_coulomb_minus_exchange (z kap : ℝ) (hz : 0 < z) (ekap : kap = 137 / 729) :
    17 * z / 81 - 16 * z / 729 = kap * z := by
  subst ekap
  ring

/-- At the exponent ζ = Zs − 5/16, the 1s² singlet trial energy equals −(Zs − 5/16)². -/
theorem singlet_trial_energy_at_screened_exponent (Zs : ℝ) (hZs : 0 < Zs) :
    (Zs - 5 / 16) ^ 2 - 2 * Zs * (Zs - 5 / 16) + 5 * (Zs - 5 / 16) / 8 = -(Zs - 5 / 16) ^ 2 := by
  ring

/-- At the exponent ζ = Zs − 4·kap/5, the 1s↑2s↑ triplet trial energy equals −(5/8)(Zs − 4·kap/5)². -/
theorem triplet_trial_energy_at_screened_exponent (Zs kap : ℝ) (hZs : 0 < Zs) (ekap : kap = 137 / 729) :
    5 * (Zs - 4 * kap / 5) ^ 2 / 8 - 5 * Zs * (Zs - 4 * kap / 5) / 4 + 137 / 729 * (Zs - 4 * kap / 5) = (-5) * (Zs - 4 * kap / 5) ^ 2 / 8 := by
  subst ekap
  ring

end MixingOfSpinSectorsAndTrial
